import Mathlib

/-!
# Neutral, spin-active fraction of amphoteric P_b centres at the Si–SiO₂ interface

A P_b centre is a dangling bond at the Si–SiO₂ interface holding 0, 1 or 2 electrons (positive, neutral, negative). Centres are identical, independent, and in equilibrium at Fermi level mu and thermal energy t = kT > 0. The donor level is e1, the acceptor level e2, and the correlation energy U = e2 − e1. With one neutral spin doublet and one singlet per charged state, the neutral, paramagnetic fraction is f = 2/(2 + exp((e1 − mu)/t) + exp((mu − e2)/t)).

For a general spectrum, z0, z1, z2 > 0 are the internal partition functions for 0, 1, 2 electrons. The corresponding grand-canonical weights are z0, g1 = z1·exp((mu − e1)/t) and g2 = z2·exp((2mu − e1 − e2)/t). Their sum Xig is the grand partition function, Ng = (g1 + 2·g2)/Xig the mean electron number, and fg = g1/Xig the neutral fraction.
-/

open Real

namespace NeutralSpinActiveFractionOfAmphoteric

/-- The derivative of the neutral fraction f with respect to the Fermi level vanishes when the Fermi level lies midway between the donor and acceptor levels, for either sign of the correlation energy. -/
theorem neutral_fraction_stationary_at_midpoint (e1 e2 t : ℝ) (ht : 0 < t) :
    deriv (fun mu ↦ 2 / (2 + exp ((e1 - mu) / t) + exp ((mu - e2) / t))) ((e1 + e2) / 2) = 0 := by
  have hder : HasDerivAt (fun mu ↦ 2 / (2 + exp ((e1 - mu) / t) + exp ((mu - e2) / t))) _ ((e1 + e2) / 2) :=
    (hasDerivAt_const _ 2).fun_div (((((hasDerivAt_id' _).const_sub e1).div_const t).exp.const_add 2).fun_add (((hasDerivAt_id' _).sub_const e2).div_const t).exp) (by positivity)
  rw [hder.deriv]
  ring

/-- With the Fermi level midway between the donor and acceptor levels, the neutral fraction f equals 1/(1 + exp(−U/(2kT))), where U = e2 − e1. -/
theorem neutral_fraction_value_at_midpoint (e1 e2 t : ℝ) (ht : 0 < t) :
    2 / (2 + exp ((e1 - (e1 + e2) / 2) / t) + exp (((e1 + e2) / 2 - e2) / t)) = 1 / (1 + exp ((-(e2 - e1)) / (2 * t))) := by
  field_simp
  ring

/-- For any positive internal partition functions, kT times the derivative of the neutral fraction with respect to the Fermi level, divided by that fraction, equals 1 − Ng. This is the mean charge of the centre in units of the elementary charge. -/
theorem neutral_fraction_log_slope_eq_one_sub_mean_electron_number (e1 e2 mu t z0 z1 z2 g1 g2 Xig Ng fg : ℝ) (ht : 0 < t) (hz0 : 0 < z0) (hz1 : 0 < z1)
    (hz2 : 0 < z2) (eg1 : g1 = z1 * exp ((mu - e1) / t))
    (eg2 : g2 = z2 * exp ((2 * mu - e1 - e2) / t)) (eXig : Xig = z0 + g1 + g2)
    (eNg : Ng = (g1 + 2 * g2) / Xig) (efg : fg = g1 / Xig) :
    t * deriv (fun mu ↦ z1 * exp ((mu - e1) / t) / (z0 + z1 * exp ((mu - e1) / t) + z2 * exp ((2 * mu - e1 - e2) / t))) mu / fg = 1 - Ng := by
  subst efg eNg eXig eg2 eg1
  have hder : HasDerivAt (fun mu ↦ z1 * exp ((mu - e1) / t) / (z0 + z1 * exp ((mu - e1) / t) + z2 * exp ((2 * mu - e1 - e2) / t))) _ mu :=
    ((((hasDerivAt_id' _).sub_const e1).div_const t).exp.const_mul z1).fun_div ((((((hasDerivAt_id' _).sub_const e1).div_const t).exp.const_mul z1).const_add z0).fun_add ((((((hasDerivAt_id' _).const_mul 2).sub_const e1).sub_const e2).div_const t).exp.const_mul z2)) (by positivity)
  rw [hder.deriv]
  field_simp

end NeutralSpinActiveFractionOfAmphoteric
